import Mathlib

/-!
# Slope and curvature of the saturation line of red phosphorus

Red phosphorus (unit activity, negligible volume) is in equilibrium with an ideal vapour of P₄ and P₂, with partial pressures pₙ, total pressure P = p₄ + p₂ and mole fractions xₙ. Hₙ and Sₙ are the enthalpy and standard entropy of n P(s) → Pₙ(g), and H̄ = x₄H₄ + x₂H₂. T₀ is a reference temperature, P° the standard pressure, R the gas constant. The symbols k4, k2 are Hₙ(T₀)/(RT₀).

In the first theorem Hₙ and Sₙ are constant: b = T₀/T, s4, s2 are Sₙ/R, and w4, w2 are pₙ/P°.

In the second, both reactions share a constant heat capacity change C: t = T/T₀, c1 = C/R, g = (H₂ − H₄)/(RT₀), s = (S₂ − S₄)/R, and xt = x₂. The differentiated function is H̄/(RT₀).

Both theorems assume all their variables positive, including c1 and s.
-/

open Real

namespace SlopeAndCurvatureOfTheSaturation

/-- With constant reaction enthalpies and entropies, the derivative of ln(P/P°) with respect to b = T₀/T is minus the mean of the reduced enthalpies k4 and k2, weighted by the partial pressures of P₄ and P₂. -/
theorem log_pressure_slope_eq_neg_weighted_mean_enthalpy (b k4 k2 s4 s2 w2 w4 : ℝ) (hb : 0 < b) (hk4 : 0 < k4) (hk2 : 0 < k2) (hs4 : 0 < s4)
    (hs2 : 0 < s2) (ew2 : w2 = exp (s2 - k2 * b)) (ew4 : w4 = exp (s4 - k4 * b)) :
    deriv (fun b ↦ log (exp (s4 - k4 * b) + exp (s2 - k2 * b))) b = (-(w4 * k4 + w2 * k2)) / (w4 + w2) := by
  subst ew4 ew2
  have hder : HasDerivAt (fun b ↦ log (exp (s4 - k4 * b) + exp (s2 - k2 * b))) _ b :=
    ((((hasDerivAt_id' _).const_mul k4).const_sub s4).exp.fun_add (((hasDerivAt_id' _).const_mul k2).const_sub s2).exp).log (by positivity)
  rw [hder.deriv]
  ring

/-- For positive k4, g, s and c1, the derivative of the reduced mean enthalpy H̄/(RT₀) with respect to t = T/T₀ is the heat capacity term c1 plus the term xt(1 − xt)g²/t² from the changing composition of the vapour. -/
theorem mean_enthalpy_deriv_eq_heat_capacity_plus_composition_term (k4 g s t c1 xt : ℝ) (hk4 : 0 < k4) (hg : 0 < g) (hs : 0 < s) (ht : 0 < t) (hc1 : 0 < c1)
    (ext : xt = 1 / (1 + exp (g / t - s))) :
    deriv (fun t ↦ k4 + c1 * (t - 1) + g * (1 / (1 + exp (g / t - s)))) t = c1 + xt * (1 - xt) * g ^ 2 / t ^ 2 := by
  subst ext
  have hder : HasDerivAt (fun t ↦ k4 + c1 * (t - 1) + g * (1 / (1 + exp (g / t - s)))) _ t :=
    ((((hasDerivAt_id' _).sub_const 1).const_mul c1).const_add k4).fun_add (((hasDerivAt_const _ 1).fun_div ((((hasDerivAt_const _ g).fun_div (hasDerivAt_id' _) (by positivity)).sub_const s).exp.const_add 1) (by positivity)).const_mul g)
  rw [hder.deriv]
  field_simp
  ring

end SlopeAndCurvatureOfTheSaturation
